import Mathlib

/-!
# Products of reverse-to-forward rate ratios in silicon growth and etching

Silicon grows or is etched by SiCl₂ + H₂ ⇌ Si(s) + 2HCl. The gas is ideal, the solid has activity 1, and adsorbates obey mass action on equivalent sites (* is a vacant site). By detailed balance, each step's reverse-to-forward rate ratio is its reaction quotient divided by its equilibrium constant.

Mechanism A: (1) SiCl₂+* ⇌ SiCl₂*, (2) H₂+2* ⇌ 2H*, (3) SiCl₂*+H* ⇌ SiCl*+HCl+*, (4) SiCl*+H* ⇌ Si(s)+HCl+2*.

Mechanism B: (1) SiCl₂+2* ⇌ Si(s)+2Cl*, (2) H₂+2* ⇌ 2H*, (3) H*+Cl* ⇌ HCl+2*; step 3 occurs twice per silicon atom.

In each theorem, a1, a2, … are the equilibrium constants of that mechanism's steps. qS, qH and u are the partial pressures of SiCl₂, H₂ and HCl divided by 1 atm. tS, tQ, tH and tC1 are the fractions of sites holding SiCl₂, SiCl, H and Cl; tv is the vacant fraction. All are positive.
-/

open Real

namespace ProductsOfReverseToForwardRate

/-- In mechanism A, the product of the reverse-to-forward rate ratios of the four steps contains no site fractions. It equals the overall reaction quotient u²/(qS·qH) divided by the product a1·a2·a3·a4 of the step equilibrium constants. -/
theorem coverages_cancel_in_four_step_rate_ratio_product (a1 a2 a3 a4 qS qH u tS tH tQ tv : ℝ) (ha1 : 0 < a1) (ha2 : 0 < a2) (ha3 : 0 < a3)
    (ha4 : 0 < a4) (hqS : 0 < qS) (hqH : 0 < qH) (hu : 0 < u) (htS : 0 < tS) (htH : 0 < tH)
    (htQ : 0 < tQ) (htv : 0 < tv) :
    tS / (a1 * qS * tv) * tH ^ 2 / (a2 * qH * tv ^ 2) * tQ * u * tv / (a3 * tS * tH) * u * tv ^ 2 / (a4 * tQ * tH) = u ^ 2 / (a1 * a2 * a3 * a4 * qS * qH) := by
  field_simp

/-- In mechanism B, the product of the reverse-to-forward rate ratios of the three steps, with that of the HCl-forming step squared, contains no site fractions. It equals the overall reaction quotient u²/(qS·qH) divided by a1·a2·a3². -/
theorem coverages_cancel_in_rate_ratio_product_with_doubled_step (a1 a2 a3 qS qH u tH tC1 tv : ℝ) (ha1 : 0 < a1) (ha2 : 0 < a2) (ha3 : 0 < a3)
    (hqS : 0 < qS) (hqH : 0 < qH) (hu : 0 < u) (htH : 0 < tH) (htC1 : 0 < tC1) (htv : 0 < tv) :
    tC1 ^ 2 / (a1 * qS * tv ^ 2) * tH ^ 2 / (a2 * qH * tv ^ 2) * (u * tv ^ 2 / (a3 * tH * tC1)) ^ 2 = u ^ 2 / (a1 * a2 * a3 ^ 2 * qS * qH) := by
  field_simp

end ProductsOfReverseToForwardRate
